import Mathlib

/-!
# The dielectric scaling factor of COSMO and C-PCM in a spherical cavity

A solute's fixed charges lie inside a spherical vacuum cavity in a uniform, linear dielectric of relative permittivity ee. The following electrostatic results are premises. The solvation energy of multipole order l is that in a grounded conductor times the exact factor fₗ = (ee−1)/(ee+xl), where xl = l/(l+1). A scaled model uses one factor f = (ee−1)/(ee+x) for all orders, with x = 1/2 in COSMO and x = 0 in C-PCM. Its relative energy error at order l is δₗ = f/fₗ − 1. For a radial point dipole displaced from the centre by a small fraction s of the radius, COSMO's relative error begins as 4s²(1 − f₂/f₁). The abbreviations are eta = ee − 1, AA = 1 + x and BB = 1 + xl.
-/

open Real

namespace TheDielectricScalingFactorOfCosmo

/-- For positive ee and x and a nonzero exact factor fₗ, the relative error f/fₗ − 1 at order l equals (l/(l + 1) − x)/(ee + x). -/
theorem relative_error_of_scaled_factor (ee x l : ℝ) (hee : 0 < ee) (hx : 0 < x) (hne : (ee - 1) / (ee + l / (l + 1)) ≠ 0)
    (hne1 : ee + l / (l + 1) ≠ 0) (hne2 : l + 1 ≠ 0) :
    (ee - 1) / (ee + x) / ((ee - 1) / (ee + l / (l + 1))) - 1 = (l / (l + 1) - x) / (ee + x) := by
  grind

/-- For positive eta and xl, the exact factor fₗ = eta/(eta + 1 + xl) equals u/(1 + u), where u = eta/(1 + xl). -/
theorem exact_factor_in_reduced_variable (xl eta : ℝ) (hxl : 0 < xl) (heta : 0 < eta) :
    eta / (1 + xl) / (1 + eta / (1 + xl)) = eta / (eta + 1 + xl) := by
  field_simp
  ring

/-- For positive xl, the derivative of the exact factor fₗ with respect to the permittivity ee is 1/(1 + xl) at ee = 1. -/
theorem exact_factor_slope_at_unit_permittivity (xl : ℝ) (hxl : 0 < xl) :
    deriv (fun ee ↦ (ee - 1) / (ee + xl)) 1 = 1 / (1 + xl) := by
  have hder : HasDerivAt (fun ee ↦ (ee - 1) / (ee + xl)) _ 1 :=
    ((hasDerivAt_id' _).sub_const 1).fun_div ((hasDerivAt_id' _).add_const xl) (by positivity)
  rw [hder.deriv]
  field_simp
  ring

/-- For positive x and xl, the derivative of the relative error (xl − x)/(ee + x) with respect to the permittivity ee is −(xl − x)/(1 + x)² at ee = 1. -/
theorem relative_error_slope_at_unit_permittivity (x xl : ℝ) (hx : 0 < x) (hxl : 0 < xl) :
    deriv (fun ee ↦ (xl - x) / (ee + x)) 1 = (-(xl - x)) / (1 + x) ^ 2 := by
  have hder : HasDerivAt (fun ee ↦ (xl - x) / (ee + x)) _ 1 :=
    (hasDerivAt_const _ (xl - x)).fun_div ((hasDerivAt_id' _).add_const x) (by positivity)
  rw [hder.deriv]
  ring

/-- For positive xl, the exact factor fₗ equals 1/2 at the permittivity ee = 2 + xl. -/
theorem exact_factor_is_half_at_permittivity_two_plus_xl (xl : ℝ) (hxl : 0 < xl) :
    (2 + xl - 1) / (2 + xl + xl) = 1 / 2 := by
  field_simp
  ring

/-- For positive x and xl, the relative error (xl − x)/(ee + x) at the permittivity ee = 2 + x is half the value this expression takes at ee = 1. -/
theorem relative_error_halves_at_permittivity_two_plus_x (x xl : ℝ) (hx : 0 < x) (hxl : 0 < xl) :
    (xl - x) / (2 + x + x) = (xl - x) / (2 * (1 + x)) := by
  ring

/-- For positive eta, AA and BB, the scaled factor f = eta/(eta + AA) minus the exact factor fₗ = eta/(eta + BB) equals (BB − AA)/(eta + AA·BB/eta + AA + BB). -/
theorem scaled_minus_exact_factor (eta AA BB : ℝ) (heta : 0 < eta) (hAA : 0 < AA) (hBB : 0 < BB) :
    eta / (eta + AA) - eta / (eta + BB) = (BB - AA) / (eta + AA * BB / eta + AA + BB) := by
  field_simp
  ring

/-- For positive ee and nonzero denominators, the exact factor fₗ equals the high-order factor (ee − 1)/(ee + 1) times 1 + 1/((ee + 1)l + ee). -/
theorem exact_factor_in_terms_of_high_order_factor (ee l : ℝ) (hee : 0 < ee) (hne : ee + l / (l + 1) ≠ 0) (hne1 : l + 1 ≠ 0)
    (hne2 : (ee + 1) * l + ee ≠ 0) :
    (ee - 1) / (ee + l / (l + 1)) = (ee - 1) / (ee + 1) * (1 + 1 / ((ee + 1) * l + ee)) := by
  grind

/-- For positive ee and xl, the derivative of the relative error (xl − x)/(ee + x) with respect to x is −(ee + xl)/ee² at the C-PCM value x = 0. -/
theorem relative_error_slope_in_x_at_cpcm (ee xl : ℝ) (hee : 0 < ee) (hxl : 0 < xl) (hne : ee + 0 ≠ 0) :
    deriv (fun x ↦ (xl - x) / (ee + x)) 0 = (-(ee + xl)) / ee ^ 2 := by
  have hder : HasDerivAt (fun x ↦ (xl - x) / (ee + x)) _ 0 :=
    ((hasDerivAt_id' _).const_sub xl).fun_div ((hasDerivAt_id' _).const_add ee) (by positivity)
  rw [hder.deriv]
  ring

/-- For positive ee, the coefficient 4(1 − f₂/f₁) of s² in COSMO's relative error for a displaced dipole simplifies to 2/(3·ee + 2). Here the ratio f₂/f₁ of the quadrupole factor to the dipole factor is written as (ee + 1/2)/(ee + 2/3). -/
theorem displaced_dipole_cosmo_error_coefficient (ee : ℝ) (hee : 0 < ee) :
    4 * (1 - (ee + 1 / 2) / (ee + 2 / 3)) = 2 / (3 * ee + 2) := by
  field_simp
  ring

end TheDielectricScalingFactorOfCosmo
